import Mathlib

/-!
# Repeats per wafer and the variance of the ANOVA estimate of wafer-to-wafer variance

Film thickness is read m times on each of a = Nn/m wafers, with Nn readings in total; m and Nn are treated as real numbers. Wafer effects and reading errors are independent and normal, with variances vp and ve respectively; r = ve/vp is the noise ratio. The one-way ANOVA estimate T of vp is the between-wafer mean square minus the within-wafer mean square, divided by m. Its variance is taken as given:

Var T = (2/m²)[(m·vp + ve)²/(a−1) + ve²/(a(m−1))].

The variance factor is

G(m) = Nn(m+r)²/[m(Nn−m)] + r²/[m(m−1)],

and its limit for large Nn is

g(m) = m + 2r + r²/(m−1).

Also taken as given: on 1 < m < Nn, G is least at

m_N = 1 + r(Nn−1)/(Nn+2r),

where its value is (Nn+2r)²/(Nn−1) − Nn.
-/

open Real

namespace RepeatsPerWaferAndTheVariance

/-- With Nn/m wafers and error variance r·vp, the variance of the ANOVA estimate equals (2·vp²/Nn)·G(m). -/
theorem estimate_variance_at_fixed_total (r vp m Nn : ℝ) (hr : 0 < r) (hvp : 0 < vp) (hm : 0 < m) (hNn : 0 < Nn)
    (hne : Nn / m - 1 ≠ 0) (hne1 : Nn / m * (m - 1) ≠ 0) (hne2 : m * (Nn - m) ≠ 0)
    (hne3 : m * (m - 1) ≠ 0) :
    2 / m ^ 2 * ((m * vp + r * vp) ^ 2 / (Nn / m - 1) + (r * vp) ^ 2 / (Nn / m * (m - 1))) = 2 * vp ^ 2 / Nn * (Nn * (m + r) ^ 2 / (m * (Nn - m)) + r ^ 2 / (m * (m - 1))) := by
  field_simp

/-- The variance factor G(m) equals its large-total form g(m) plus the term (m + r)²/(Nn − m). -/
theorem variance_factor_eq_large_total_factor_add_correction (r m Nn : ℝ) (hr : 0 < r) (hm : 0 < m) (hNn : 0 < Nn) (hne : m * (Nn - m) ≠ 0)
    (hne1 : m * (m - 1) ≠ 0) (hne2 : m - 1 ≠ 0) (hne3 : Nn - m ≠ 0) :
    Nn * (m + r) ^ 2 / (m * (Nn - m)) + r ^ 2 / (m * (m - 1)) = m + 2 * r + r ^ 2 / (m - 1) + (m + r) ^ 2 / (Nn - m) := by
  field_simp
  ring

/-- The large-total factor g(m) equals 1 + 4r + (m − 1 − r)²/(m − 1). -/
theorem large_total_factor_completed_square (r m : ℝ) (hr : 0 < r) (hm : 0 < m) (hne : m - 1 ≠ 0) :
    m + 2 * r + r ^ 2 / (m - 1) = 1 + 4 * r + (m - 1 - r) ^ 2 / (m - 1) := by
  field_simp
  ring

/-- The derivative of g with respect to the number of repeats m vanishes at m = 1 + r. -/
theorem large_total_factor_stationary_at_one_add_noise_ratio (r : ℝ) (hr : 0 < r) (hne : 1 + r - 1 ≠ 0) :
    deriv (fun m ↦ m + 2 * r + r ^ 2 / (m - 1)) (1 + r) = 0 := by
  have hder : HasDerivAt (fun m ↦ m + 2 * r + r ^ 2 / (m - 1)) _ (1 + r) :=
    ((hasDerivAt_id' _).add_const (2 * r)).fun_add ((hasDerivAt_const _ (r ^ 2)).fun_div ((hasDerivAt_id' _).sub_const 1) (by positivity))
  rw [hder.deriv]
  field_simp
  ring

/-- At m = 1 + r repeats per wafer, the large-total factor g equals 1 + 4r. -/
theorem large_total_factor_value_at_one_add_noise_ratio (r : ℝ) (hr : 0 < r) (hne : 1 + r - 1 ≠ 0) :
    1 + r + 2 * r + r ^ 2 / (1 + r - 1) = 1 + 4 * r := by
  field_simp
  ring

/-- The expression 2·vp²·(1 + 4·ve/vp), which is Nn times the large-total variance at m = 1 + r, equals 2·vp·(vp + 4·ve). -/
theorem scaled_large_total_variance_in_variance_components (vp ve : ℝ) (hvp : 0 < vp) (hve : 0 < ve) :
    2 * vp ^ 2 * (1 + 4 * ve / vp) = 2 * vp * (vp + 4 * ve) := by
  field_simp

/-- With r = ve/vp, the large-total variance (2·vp²/Nn)·g(m) is the sum of a wafer-sampling term 2·vp²/(Nn/m), a mixed term 4·vp·ve/Nn and a noise term 2·ve²/[Nn(m − 1)]. -/
theorem large_total_variance_three_terms (vp ve m Nn : ℝ) (hvp : 0 < vp) (hve : 0 < ve) (hm : 0 < m) (hNn : 0 < Nn)
    (hne : m - 1 ≠ 0) (hne1 : Nn * (m - 1) ≠ 0) :
    2 * vp ^ 2 / Nn * (m + 2 * ve / vp + (ve / vp) ^ 2 / (m - 1)) = 2 * vp ^ 2 / (Nn / m) + 4 * vp * ve / Nn + 2 * ve ^ 2 / (Nn * (m - 1)) := by
  field_simp
  ring

/-- The variance factor G(m) equals r²/(m − 1) + (Nn + r)²/(Nn − m) − Nn. -/
theorem variance_factor_partial_fractions (r m Nn : ℝ) (hr : 0 < r) (hm : 0 < m) (hNn : 0 < Nn) (hne : m * (Nn - m) ≠ 0)
    (hne1 : m * (m - 1) ≠ 0) (hne2 : m - 1 ≠ 0) (hne3 : Nn - m ≠ 0) :
    Nn * (m + r) ^ 2 / (m * (Nn - m)) + r ^ 2 / (m * (m - 1)) = r ^ 2 / (m - 1) + (Nn + r) ^ 2 / (Nn - m) - Nn := by
  field_simp
  ring

/-- The total number of readings Nn minus the number of repeats m_N equals (Nn − 1)(Nn + r)/(Nn + 2r). -/
theorem total_readings_sub_finite_optimum (r Nn : ℝ) (hr : 0 < r) (hNn : 0 < Nn) :
    Nn - (1 + r * (Nn - 1) / (Nn + 2 * r)) = (Nn - 1) * (Nn + r) / (Nn + 2 * r) := by
  field_simp
  ring

/-- The expression (Nn + 2r)²/(Nn − 1) − Nn for the variance factor at m_N equals [Nn(1 + 4r) + 4r²]/(Nn − 1). -/
theorem variance_factor_at_finite_optimum_as_single_fraction (r Nn : ℝ) (hr : 0 < r) (hNn : 0 < Nn) (hne : Nn - 1 ≠ 0) :
    (Nn + 2 * r) ^ 2 / (Nn - 1) - Nn = (Nn * (1 + 4 * r) + 4 * r ^ 2) / (Nn - 1) := by
  field_simp
  ring

/-- The large-total number of repeats 1 + r exceeds the finite-total number m_N by r(1 + 2r)/(Nn + 2r). -/
theorem gap_between_large_total_and_finite_optima (r Nn : ℝ) (hr : 0 < r) (hNn : 0 < Nn) :
    1 + r - (1 + r * (Nn - 1) / (Nn + 2 * r)) = r * (1 + 2 * r) / (Nn + 2 * r) := by
  field_simp
  ring

/-- One more repeat per wafer changes the large-total factor by g(m + 1) − g(m) = 1 − r²/[m(m − 1)]. -/
theorem large_total_factor_change_from_one_more_repeat (r m : ℝ) (hr : 0 < r) (hm : 0 < m) (hne : m - 1 ≠ 0) (hne1 : m * (m - 1) ≠ 0) :
    m + 1 + 2 * r + r ^ 2 / m - (m + 2 * r + r ^ 2 / (m - 1)) = 1 - r ^ 2 / (m * (m - 1)) := by
  field_simp
  ring

end RepeatsPerWaferAndTheVariance
